import Mathlib

/-!
# The Bargmann potential and its auxiliary function W

A particle of reduced mass m moves in an s-wave channel with a real, local potential V(r) = ħ²U(r)/(2m). The Bargmann potential has the Jost function F(k) = (k + iα)/(k + iβ), with k the wave number. Its Jost solution is exp(ikr)[k + iW(r)]/(k + iβ), where W(r) = β[1 − g exp(−2βr)]/[1 + g exp(−2βr)].

In the theorems, r is the radial distance, b is β, al is α, g = (β − α)/(β + α), and w = 1 + g exp(−2βr). Wr is the value W(r), and Ur is the reduced potential U(r) = −8β²g exp(−2βr)/w². Derivatives are taken with respect to r at fixed α and β. The premises are r > 0, β > 0, w ≠ 0 and α > 0, the case without a bound state.
-/

open Real

namespace TheBargmannPotentialAndItsAuxiliary

/-- For α > 0, β > 0 and r > 0, the function W satisfies the Riccati equation dW/dr = β² − W². -/
theorem auxiliary_function_satisfies_riccati_equation (r b al g w Wr : ℝ) (hr : 0 < r) (hb : 0 < b) (hal : 0 < al) (hne : w ≠ 0)
    (hne1 : 1 + (b - al) / (b + al) * exp ((-2) * b * r) ≠ 0) (eg : g = (b - al) / (b + al))
    (ew : w = 1 + g * exp ((-2) * b * r)) (eWr : Wr = b * (1 - g * exp ((-2) * b * r)) / w) :
    deriv (fun r ↦ b * (1 - (b - al) / (b + al) * exp ((-2) * b * r)) / (1 + (b - al) / (b + al) * exp ((-2) * b * r))) r = b ^ 2 - Wr ^ 2 := by
  subst eWr ew eg
  have hder : HasDerivAt (fun r ↦ b * (1 - (b - al) / (b + al) * exp ((-2) * b * r)) / (1 + (b - al) / (b + al) * exp ((-2) * b * r))) _ r :=
    (((((hasDerivAt_id' _).const_mul ((-2) * b)).exp.const_mul ((b - al) / (b + al))).const_sub 1).const_mul b).fun_div ((((hasDerivAt_id' _).const_mul ((-2) * b)).exp.const_mul ((b - al) / (b + al))).const_add 1) hne1
  rw [hder.deriv]
  grind

/-- For α > 0, β > 0 and r > 0, −2 dW/dr equals the reduced Bargmann potential U(r) = −8β²g exp(−2βr)/[1 + g exp(−2βr)]². -/
theorem bargmann_potential_eq_neg_two_deriv_auxiliary_function (r b al g w Ur : ℝ) (hr : 0 < r) (hb : 0 < b) (hal : 0 < al) (hne : w ^ 2 ≠ 0)
    (hne1 : 1 + (b - al) / (b + al) * exp ((-2) * b * r) ≠ 0) (eg : g = (b - al) / (b + al))
    (ew : w = 1 + g * exp ((-2) * b * r))
    (eUr : Ur = (-8) * b ^ 2 * g * exp ((-2) * b * r) / w ^ 2) :
    (-2) * deriv (fun r ↦ b * (1 - (b - al) / (b + al) * exp ((-2) * b * r)) / (1 + (b - al) / (b + al) * exp ((-2) * b * r))) r = Ur := by
  subst eUr ew eg
  have hder : HasDerivAt (fun r ↦ b * (1 - (b - al) / (b + al) * exp ((-2) * b * r)) / (1 + (b - al) / (b + al) * exp ((-2) * b * r))) _ r :=
    (((((hasDerivAt_id' _).const_mul ((-2) * b)).exp.const_mul ((b - al) / (b + al))).const_sub 1).const_mul b).fun_div ((((hasDerivAt_id' _).const_mul ((-2) * b)).exp.const_mul ((b - al) / (b + al))).const_add 1) hne1
  rw [hder.deriv]
  ring

end TheBargmannPotentialAndItsAuxiliary
